import Mathlib

/-!
# Two-step ionisation of a metal atom by electron impact

Electrons of density ne ionise metal atoms directly from the ground level (fixed density ng) or through one excited level (density nst at time t, zero at t = 0). The rate coefficients kx, kd and ks belong to excitation, de-excitation by electrons and ionisation from the excited level. Excited atoms are lost without electron collisions at the frequency nu, and in total at Gs = nu + ne·(kd + ks).

The excitation cross section is assumed to be a constant prefactor times 1 − W/E for electron energies E above the excitation energy W. En = E − W is the electron's energy after excitation; ga and gb are the statistical weights of the ground and excited level.

In the steady state, x = ne·(kd + ks)/nu is the scaled electron density, and r is kx·ks/(kd + ks) divided by the rate coefficient of direct ionisation.
-/

open Real

namespace TwoStepIonisationOfAMetal

/-- The de-excitation cross section that detailed balance gives, divided by the prefactor of the excitation cross section, equals the ratio ga/gb of the statistical weights at every electron energy En. -/
theorem deexcitation_cross_section_ratio_eq_weight_ratio (En W ga gb : ℝ) (hEn : 0 < En) (hW : 0 < W) (hga : 0 < ga) (hgb : 0 < gb) :
    ga / gb * ((En + W) / En) * (1 - W / (En + W)) = ga / gb := by
  field_simp
  ring

/-- The time derivative of the excited density ne·kx·ng/Gs·(1 − exp(−Gs·t)) equals the excitation rate ne·kx·ng minus the loss rate Gs·nst. -/
theorem excited_density_satisfies_rate_equation (ne kx kd ks nu ng t Gs nst : ℝ) (hne : 0 < ne) (hkx : 0 < kx) (hkd : 0 < kd)
    (hks : 0 < ks) (hnu : 0 < nu) (hng : 0 < ng) (ht : 0 < t)
    (eGs : Gs = nu + ne * (kd + ks)) (enst : nst = ne * kx * ng / Gs * (1 - exp ((-Gs) * t))) :
    deriv (fun t ↦ ne * kx * ng / (nu + ne * (kd + ks)) * (1 - exp ((-(nu + ne * (kd + ks))) * t))) t = ne * kx * ng - Gs * nst := by
  subst enst eGs
  have hder : HasDerivAt (fun t ↦ ne * kx * ng / (nu + ne * (kd + ks)) * (1 - exp ((-(nu + ne * (kd + ks))) * t))) _ t :=
    (((hasDerivAt_id' _).const_mul (-(nu + ne * (kd + ks)))).exp.const_sub 1).const_mul (ne * kx * ng / (nu + ne * (kd + ks)))
  rw [hder.deriv]
  field_simp
  ring

/-- The derivative of the logarithm of the steady stepwise ionisation source with respect to the logarithm of the electron density ne is 1 + 1/(1 + ne·(kd + ks)/nu). -/
theorem stepwise_source_local_exponent (ne kx kd ks nu ng : ℝ) (hne : 0 < ne) (hkx : 0 < kx) (hkd : 0 < kd) (hks : 0 < ks)
    (hnu : 0 < nu) (hng : 0 < ng) :
    ne * deriv (fun ne ↦ log (ne * ng * (kx * ks * ne / (nu + ne * (kd + ks))))) ne = 1 + 1 / (1 + ne * (kd + ks) / nu) := by
  have hder : HasDerivAt (fun ne ↦ log (ne * ng * (kx * ks * ne / (nu + ne * (kd + ks))))) _ ne :=
    (((hasDerivAt_id' _).mul_const ng).fun_mul (((hasDerivAt_id' _).const_mul (kx * ks)).fun_div (((hasDerivAt_id' _).mul_const (kd + ks)).const_add nu) (by positivity))).log (by positivity)
  rw [hder.deriv]
  field_simp
  ring

/-- The total steady ionisation source, direct plus stepwise, is proportional to x·(1 + r·x/(1 + x)). The derivative of the logarithm of this expression with respect to the logarithm of x is 1 + r·x/((1 + x)·(1 + (1 + r)·x)). -/
theorem total_source_local_exponent (x r : ℝ) (hx : 0 < x) (hr : 0 < r) :
    x * deriv (fun x ↦ log (x * (1 + r * x / (1 + x)))) x = 1 + r * x / ((1 + x) * (1 + (1 + r) * x)) := by
  have hder : HasDerivAt (fun x ↦ log (x * (1 + r * x / (1 + x)))) _ x :=
    ((hasDerivAt_id' _).fun_mul ((((hasDerivAt_id' _).const_mul r).fun_div ((hasDerivAt_id' _).const_add 1) (by positivity)).const_add 1)).log (by positivity)
  rw [hder.deriv]
  field_simp
  ring

end TwoStepIonisationOfAMetal
